import Mathlib

/-!
# Nitrogen burst on a cold stage with one oscillator frequency

Nitrogen flows in at a constant rate from time s = 0 and condenses on a cold stage. Stage and deposit share one temperature and are modelled as harmonic oscillators with the same energy quantum qs. The heat given up by the gas goes to the stage and the deposit, from which a constant net spare cooling power ps is drawn.

Ms is the number of oscillators in the stage, gs the number per deposited molecule, and Js the number of molecules arriving per unit time. as1 is the enthalpy of a gas molecule minus that of a deposited molecule whose oscillators are unexcited. The mean occupation of an oscillator is m1 at the start, ns at time s and m2 at the end of the burst, in which Ns molecules arrive within the time ts. x is the temperature divided by qs/k, with k the Boltzmann constant.
-/

open Real

namespace NitrogenBurstOnAColdStage

/-- The derivative of the mean occupation 1/(exp(1/x) − 1) with respect to the reduced temperature x is the heat capacity of one oscillator in units of k. -/
theorem deriv_occupation_eq_heat_capacity (x : ℝ) (hx : 0 < x) (hne : exp (1 / x) - 1 ≠ 0)
    (hne1 : x ^ 2 * (exp (1 / x) - 1) ^ 2 ≠ 0) :
    deriv (fun x ↦ 1 / (exp (1 / x) - 1)) x = exp (1 / x) / (x ^ 2 * (exp (1 / x) - 1) ^ 2) := by
  have hder : HasDerivAt (fun x ↦ 1 / (exp (1 / x) - 1)) _ x :=
    (hasDerivAt_const _ 1).fun_div (((hasDerivAt_const _ 1).fun_div (hasDerivAt_id' _) (by positivity)).exp.sub_const 1) hne
  rw [hder.deriv]
  field_simp
  ring

/-- The given formula for the occupation at time s satisfies the enthalpy balance: the power that warms stage and deposit equals Js times the enthalpy a molecule gives up on condensing at the current temperature, minus the spare cooling power ps. -/
theorem occupation_satisfies_enthalpy_balance (Ms gs Js as1 qs ps s m1 ns : ℝ) (hMs : 0 < Ms) (hgs : 0 < gs) (hJs : 0 < Js)
    (has1 : 0 < as1) (hqs : 0 < qs) (hps : 0 < ps) (hs : 0 < s) (hm1 : 0 < m1)
    (ens : ns = (Ms * m1 * qs + (as1 * Js - ps) * s) / (qs * (Ms + gs * Js * s))) :
    (Ms + gs * Js * s) * qs * deriv (fun s ↦ (Ms * m1 * qs + (as1 * Js - ps) * s) / (qs * (Ms + gs * Js * s))) s = Js * (as1 - gs * qs * ns) - ps := by
  subst ens
  have hder : HasDerivAt (fun s ↦ (Ms * m1 * qs + (as1 * Js - ps) * s) / (qs * (Ms + gs * Js * s))) _ s :=
    (((hasDerivAt_id' _).const_mul (as1 * Js - ps)).const_add (Ms * m1 * qs)).fun_div ((((hasDerivAt_id' _).const_mul (gs * Js)).const_add Ms).const_mul qs) (by positivity)
  rw [hder.deriv]
  field_simp
  ring

/-- The time derivative of the occupation is Ms (Js h₁ − ps) / (qs (Ms + gs Js s)²), where h₁ = as1 − gs qs m1 is the enthalpy a molecule gives up on condensing at the initial temperature. -/
theorem occupation_slope_from_initial_enthalpy (Ms gs Js as1 qs ps s m1 : ℝ) (hMs : 0 < Ms) (hgs : 0 < gs) (hJs : 0 < Js)
    (has1 : 0 < as1) (hqs : 0 < qs) (hps : 0 < ps) (hs : 0 < s) (hm1 : 0 < m1) :
    deriv (fun s ↦ (Ms * m1 * qs + (as1 * Js - ps) * s) / (qs * (Ms + gs * Js * s))) s = Ms * (Js * (as1 - gs * qs * m1) - ps) / (qs * (Ms + gs * Js * s) ^ 2) := by
  have hder : HasDerivAt (fun s ↦ (Ms * m1 * qs + (as1 * Js - ps) * s) / (qs * (Ms + gs * Js * s))) _ s :=
    (((hasDerivAt_id' _).const_mul (as1 * Js - ps)).const_add (Ms * m1 * qs)).fun_div ((((hasDerivAt_id' _).const_mul (gs * Js)).const_add Ms).const_mul qs) (by positivity)
  rw [hder.deriv]
  field_simp
  ring

/-- The derivative of the number of molecules Ns with respect to the final occupation m2, at fixed admission time, is qs (Ms + gs Ns) divided by the enthalpy a molecule gives up on condensing at the final temperature. -/
theorem deriv_burst_size_wrt_final_occupation (Ms gs as1 qs ps m1 m2 ts Ns : ℝ) (hMs : 0 < Ms) (hgs : 0 < gs) (has1 : 0 < as1)
    (hqs : 0 < qs) (hps : 0 < ps) (hm1 : 0 < m1) (hm2 : 0 < m2) (hts : 0 < ts)
    (hne : as1 - gs * qs * m2 ≠ 0)
    (eNs : Ns = (Ms * qs * (m2 - m1) + ps * ts) / (as1 - gs * qs * m2)) :
    deriv (fun m2 ↦ (Ms * qs * (m2 - m1) + ps * ts) / (as1 - gs * qs * m2)) m2 = qs * (Ms + gs * Ns) / (as1 - gs * qs * m2) := by
  subst eNs
  have hder : HasDerivAt (fun m2 ↦ (Ms * qs * (m2 - m1) + ps * ts) / (as1 - gs * qs * m2)) _ m2 :=
    ((((hasDerivAt_id' _).sub_const m1).const_mul (Ms * qs)).add_const (ps * ts)).fun_div (((hasDerivAt_id' _).const_mul (gs * qs)).const_sub as1) hne
  rw [hder.deriv]
  grind

end NitrogenBurstOnAColdStage
